import Mathlib

/-!
# Field and voltage at the cylindrical edge of a p⁺n junction

An abrupt one-sided p⁺n junction ends in a cylindrical edge of radius ra. Its depletion layer has uniform donor density N, permittivity ε and no mobile charge, and ends at radius rb, where the field vanishes; gs = qN/ε, with q the elementary charge. At distance r from the axis the field magnitude is E = gs·(rb²−r²)/(2r), with peak value Es at ra. Put x = r/ra and s = rb²/ra²−1.

A plane junction with the same doping breaks down at depletion width Ws, peak field gs·Ws and voltage gs·Ws²/2. Put hs = ra/Ws and y = Es/(gs·Ws), so s = 2y/hs. The edge voltage, the integral of E across the layer, divided by the plane breakdown voltage, is taken as given: v = ½(hs²+2·hs·y)·log(1+2y/hs)−hs·y, where log is the natural logarithm.
-/

open Real

namespace FieldAndVoltageAtTheCylindrical

/-- The field magnitude E = gs·(rb² − r²)/(2r) satisfies Gauss's law in cylindrical geometry, −dE/dr = gs + E/r. -/
theorem edge_field_satisfies_gauss_law (r rb gs : ℝ) (hr : 0 < r) (hrb : 0 < rb) (hgs : 0 < gs) :
    -deriv (fun r ↦ gs * (rb ^ 2 - r ^ 2) / (2 * r)) r = gs + gs * (rb ^ 2 - r ^ 2) / (2 * r) / r := by
  have hder : HasDerivAt (fun r ↦ gs * (rb ^ 2 - r ^ 2) / (2 * r)) _ r :=
    ((((hasDerivAt_id' _).fun_pow 2).const_sub (rb ^ 2)).const_mul gs).fun_div ((hasDerivAt_id' _).const_mul 2) (by positivity)
  rw [hder.deriv]
  field_simp
  ring

/-- For the edge radius hs·Ws and the depletion radius Ws·√(hs² + 2·hs·y), the field at the junction is y·gs·Ws, that is, y times the peak field of the plane junction at breakdown. -/
theorem peak_field_from_depletion_radius (gs y hs Ws : ℝ) (hgs : 0 < gs) (hy : 0 < y) (hhs : 0 < hs) (hWs : 0 < Ws) :
    gs * ((Ws * √(hs ^ 2 + 2 * hs * y)) ^ 2 - (hs * Ws) ^ 2) / (2 * (hs * Ws)) = y * gs * Ws := by
  field_simp
  rw [Real.sq_sqrt (by positivity)]
  ring

/-- The reduced edge voltage v equals (hs²/2)·[(1 + s)·log(1 + s) − s], with s = 2y/hs. -/
theorem reduced_voltage_equivalent_form (y hs : ℝ) (hy : 0 < y) (hhs : 0 < hs) :
    hs ^ 2 / 2 * ((1 + 2 * y / hs) * log (1 + 2 * y / hs) - 2 * y / hs) = (hs ^ 2 + 2 * hs * y) / 2 * log (1 + 2 * y / hs) - hs * y := by
  field_simp

/-- With rb² = ra²·(1 + s), the field at r = x·ra equals the peak field gs·ra·s/2 times (1 − (x² − 1)/s)/x. -/
theorem edge_field_in_reduced_radius (ra gs x s : ℝ) (hra : 0 < ra) (hgs : 0 < gs) (hx : 0 < x) (hs : 0 < s) :
    gs * (ra ^ 2 * (1 + s) - (x * ra) ^ 2) / (2 * x * ra) = gs * ra * s / 2 * (1 - (x ^ 2 - 1) / s) / x := by
  field_simp
  ring

/-- At fixed hs, the reduced edge voltage v depends on the reduced peak field y so that y·∂v/∂y = (hs²/2)·s·log(1 + s), with s = 2y/hs. -/
theorem reduced_voltage_derivative_in_peak_field (y hs : ℝ) (hy : 0 < y) (hhs : 0 < hs) :
    y * deriv (fun y ↦ (hs ^ 2 + 2 * hs * y) / 2 * log (1 + 2 * y / hs) - hs * y) y = hs ^ 2 / 2 * (2 * y / hs) * log (1 + 2 * y / hs) := by
  have hder : HasDerivAt (fun y ↦ (hs ^ 2 + 2 * hs * y) / 2 * log (1 + 2 * y / hs) - hs * y) _ y :=
    (((((hasDerivAt_id' _).const_mul (2 * hs)).const_add (hs ^ 2)).div_const 2).fun_mul (((((hasDerivAt_id' _).const_mul 2).div_const hs).const_add 1).log (by positivity))).fun_sub ((hasDerivAt_id' _).const_mul hs)
  rw [hder.deriv]
  field_simp
  ring

/-- When gs is expressed through the peak field as 2·Es/(ra·s), the edge voltage (gs·ra²/4)·[(1 + s)·log(1 + s) − s] equals (Es·ra/2)·[(1 + 1/s)·log(1 + s) − 1]. -/
theorem edge_voltage_in_terms_of_peak_field (ra s Es : ℝ) (hra : 0 < ra) (hs : 0 < s) (hEs : 0 < Es) :
    2 * Es / (ra * s) * ra ^ 2 / 4 * ((1 + s) * log (1 + s) - s) = Es * ra / 2 * ((1 + 1 / s) * log (1 + s) - 1) := by
  field_simp
  ring

end FieldAndVoltageAtTheCylindrical
